import Mathlib

/-!
# Observed order and activation energy of silicon growth under partial transport control

Silicon grows from silane, whose number density is c₀ in the bulk gas and cₛ at the surface. The growth consumes silane at the rate R = k cₛⁿ, with constant order n, and the gas supplies it at the rate R = h(c₀ − cₛ). The coefficient k follows an Arrhenius law with activation energy E, while h is constant.

The depletion at the surface is f = (c₀ − cₛ)/cₛ relative to the surface density, and (c₀ − cₛ)/c₀ relative to the bulk density. The latter is called v as a free variable and pf when computed from f.

The observed order, ∂ln R/∂ln c₀ at fixed temperature, is mf = n(1 + f)/(1 + n f). The observed activation energy, taken at fixed c₀ and divided by E, is 1/(1 + n f). Two theorems compare these expressions with the ones obtained by putting pf in place of f.
-/

open Real

namespace ObservedOrderAndActivationEnergyOf

/-- The derivative of the observed order with respect to the depletion f is n(1 − n)/(1 + n f)². -/
theorem deriv_observed_order (n f : ℝ) (hn : 0 < n) (hf : 0 < f) :
    deriv (fun f ↦ n * (1 + f) / (1 + n * f)) f = n * (1 - n) / (1 + n * f) ^ 2 := by
  have hder : HasDerivAt (fun f ↦ n * (1 + f) / (1 + n * f)) _ f :=
    (((hasDerivAt_id' _).const_add 1).const_mul n).fun_div (((hasDerivAt_id' _).const_mul n).const_add 1) (by positivity)
  rw [hder.deriv]
  ring

/-- With f = v/(1 − v), the observed order becomes n/(1 − (1 − n)v). -/
theorem observed_order_in_terms_of_bulk_depletion (n v : ℝ) (hn : 0 < n) (hv : 0 < v) (hne : 1 + n * (v / (1 - v)) ≠ 0) (hne1 : 1 - v ≠ 0)
    (hne2 : 1 - (1 - n) * v ≠ 0) :
    n * (1 + v / (1 - v)) / (1 + n * (v / (1 - v))) = n / (1 - (1 - n) * v) := by
  field_simp
  ring

/-- With f = v/(1 − v), the ratio of the observed activation energy to E becomes (1 − v)/(1 − (1 − n)v). -/
theorem activation_energy_ratio_in_terms_of_bulk_depletion (n v : ℝ) (hn : 0 < n) (hv : 0 < v) (hne : 1 + n * (v / (1 - v)) ≠ 0) (hne1 : 1 - v ≠ 0)
    (hne2 : 1 - (1 - n) * v ≠ 0) :
    1 / (1 + n * (v / (1 - v))) = (1 - v) / (1 - (1 - n) * v) := by
  field_simp
  ring

/-- For n ≠ 1, the ratio of the observed activation energy to E equals (1 − mf)/(1 − n), where mf is the observed order. -/
theorem activation_energy_ratio_eq_of_observed_order (n f mf : ℝ) (hn : 0 < n) (hf : 0 < f) (hne : 1 - n ≠ 0)
    (emf : mf = n * (1 + f) / (1 + n * f)) :
    1 / (1 + n * f) = (1 - mf) / (1 - n) := by
  subst emf
  field_simp
  ring

/-- The depletion relative to the surface density exceeds the depletion relative to the bulk density by f²/(1 + f). -/
theorem surface_depletion_sub_bulk_depletion (f pf : ℝ) (hf : 0 < f) (epf : pf = f / (1 + f)) :
    f - pf = f ^ 2 / (1 + f) := by
  subst epf
  field_simp
  ring

/-- The observed order minus the expression with pf in place of f equals n(1 − n)(f − pf)/((1 + n f)(1 + n pf)). -/
theorem observed_order_sub_order_with_bulk_depletion (n f mf pf : ℝ) (hn : 0 < n) (hf : 0 < f) (emf : mf = n * (1 + f) / (1 + n * f))
    (epf : pf = f / (1 + f)) :
    mf - n * (1 + pf) / (1 + n * pf) = n * (1 - n) * (f - pf) / ((1 + n * f) * (1 + n * pf)) := by
  subst epf emf
  field_simp
  ring

/-- The expression for the activation energy ratio with pf in place of f, minus the ratio itself, equals n(f − pf)/((1 + n f)(1 + n pf)). -/
theorem energy_ratio_with_bulk_depletion_sub_energy_ratio (n f pf : ℝ) (hn : 0 < n) (hf : 0 < f) (epf : pf = f / (1 + f)) :
    1 / (1 + n * pf) - 1 / (1 + n * f) = n * (f - pf) / ((1 + n * f) * (1 + n * pf)) := by
  subst epf
  field_simp
  ring

end ObservedOrderAndActivationEnergyOf
